import Mathlib

/-!
# Langmuir–Hinshelwood film growth: the balance curve of one adsorbate and endpoint values of the steady-state polynomial

A film grows by reaction of adsorbates A and B competing for equivalent sites at fixed temperature and gas composition. Their coverages are x and y; the free fraction is v = 1 − x − y. Per site, A adsorbs at rate a·v and B at b·v²; they desorb at dA·x and dB·y and react at k·x·y, each event consuming one of each. The coefficients a, b, dA, dB and k are positive constants.

Qs denotes a + dA + k·y, and xs denotes the coverage of A given by a·(1 − y)/Qs. Along the curve x = xs, the net rate of gain of B is P(y)/Qs², where

P(y) = b·(1 − y)²·(dA + k·y)² − y·Qs·(dB·Qs + k·a·(1 − y)).

Steady states correspond to roots of P between 0 and 1. The last two theorems write P out at y = 0 and y = 1.
-/

open Real

namespace LangmuirHinshelwoodFilmGrowthTheBalance

/-- For y > 0 and the coverage xs = a·(1 − y)/Qs, the fraction of free sites is (1 − y)·(dA + k·y)/Qs. -/
theorem free_fraction_on_balance_curve (y a k dA Qs xs : ℝ) (hy : 0 < y) (ha : 0 < a) (hk : 0 < k) (hdA : 0 < dA)
    (eQs : Qs = a + dA + k * y) (exs : xs = a * (1 - y) / Qs) :
    1 - xs - y = (1 - y) * (dA + k * y) / Qs := by
  subst exs eQs
  field_simp
  ring

/-- At zero coverage of B, the steady-state polynomial takes the value P(0) = b·dA². -/
theorem steady_state_polynomial_at_zero_coverage (a b k dA dB : ℝ) (ha : 0 < a) (hb : 0 < b) (hk : 0 < k) (hdA : 0 < dA) (hdB : 0 < dB) :
    b * (1 - 0) ^ 2 * (dA + k * 0) ^ 2 - 0 * (a + dA + k * 0) * (dB * (a + dA + k * 0) + k * a * (1 - 0)) = b * dA ^ 2 := by
  ring

/-- At full coverage of B, the steady-state polynomial takes the value P(1) = −dB·(a + dA + k)². -/
theorem steady_state_polynomial_at_full_coverage (a b k dA dB : ℝ) (ha : 0 < a) (hb : 0 < b) (hk : 0 < k) (hdA : 0 < dA) (hdB : 0 < dB) :
    b * (1 - 1) ^ 2 * (dA + k * 1) ^ 2 - 1 * (a + dA + k * 1) * (dB * (a + dA + k * 1) + k * a * (1 - 1)) = (-dB) * (a + dA + k) ^ 2 := by
  ring

end LangmuirHinshelwoodFilmGrowthTheBalance
